import Mathlib

/-!
# Trap emission rate and depletion charge in thermally stimulated current and capacitance

A one-sided p⁺n junction has area Sa, permittivity ep, uniform donor density Nd and constant total band bending Vs (built-in voltage plus reverse bias); q is the elementary charge. Initially filled electron traps in its sharp-edged depletion layer empty without retrapping as the temperature T rises at the constant rate br. Their emission rate is e = Ap·T²·exp(−En/(kT)), with constant prefactor Ap, constant trap depth En below the conduction band edge and Boltzmann's constant k. The reduced depth is x = En/(kT), and Λ = Ap·En³/(br·k³). With the traps empty, the layer has width W∞ = √(2·ep·Vs/(q·Nd)) and capacitance C∞ = ep·Sa/W∞. For dilute traps, the current peaks where the ratio R = e·kT²/(br·(En + 2kT)) = Λ·exp(−x)/(x³(x + 2)) equals 1. All these quantities are positive.
-/

open Real

namespace TrapEmissionRateAndDepletionCharge

/-- The derivative of the logarithm of the emission rate with respect to the temperature T is (En + 2kT)/(kT²). -/
theorem deriv_log_emission_rate (T k En Ap : ℝ) (hT : 0 < T) (hk : 0 < k) (hEn : 0 < En) (hAp : 0 < Ap) :
    deriv (fun T ↦ log (Ap * T ^ 2 * exp ((-En) / (k * T)))) T = (En + 2 * k * T) / (k * T ^ 2) := by
  have hder : HasDerivAt (fun T ↦ log (Ap * T ^ 2 * exp ((-En) / (k * T)))) _ T :=
    ((((hasDerivAt_id' _).fun_pow 2).const_mul Ap).fun_mul ((hasDerivAt_const _ (-En)).fun_div ((hasDerivAt_id' _).const_mul k) (by positivity)).exp).log (by positivity)
  rw [hder.deriv]
  field_simp
  ring

/-- At the temperature T = En/(kx), the dimensionless emission rate e·T/br equals Λ·exp(−x)/x³. -/
theorem scaled_emission_rate_in_reduced_depth (x k En Ap br : ℝ) (hx : 0 < x) (hk : 0 < k) (hEn : 0 < En) (hAp : 0 < Ap) (hbr : 0 < br) :
    Ap * (En / (k * x)) ^ 3 * exp ((-En) / (k * (En / (k * x)))) / br = Ap * En ^ 3 / (br * k ^ 3) * exp (-x) / x ^ 3 := by
  field_simp

/-- With the traps empty, the space charge q·Nd·Sa·W∞ of the depletion layer equals 2·Vs·C∞. -/
theorem empty_trap_space_charge_eq_twice_voltage_mul_capacitance (q ep Vs Sa Nd : ℝ) (hq : 0 < q) (hep : 0 < ep) (hVs : 0 < Vs) (hSa : 0 < Sa)
    (hNd : 0 < Nd) :
    q * Nd * Sa * √(2 * ep * Vs / (q * Nd)) = 2 * Vs * ep * Sa / √(2 * ep * Vs / (q * Nd)) := by
  grind

/-- Minus the derivative of the logarithm of R/Λ = exp(−x)/(x³(x + 2)) with respect to the reduced depth x equals 1 + 3/x + 1/(x + 2). -/
theorem neg_deriv_log_peak_ratio (x : ℝ) (hx : 0 < x) :
    -deriv (fun x ↦ log (exp (-x) / (x ^ 3 * (x + 2)))) x = 1 + 3 / x + 1 / (x + 2) := by
  have hder : HasDerivAt (fun x ↦ log (exp (-x) / (x ^ 3 * (x + 2)))) _ x :=
    ((hasDerivAt_id' _).fun_neg.exp.fun_div (((hasDerivAt_id' _).fun_pow 3).fun_mul ((hasDerivAt_id' _).add_const 2)) (by positivity)).log (by positivity)
  rw [hder.deriv]
  field_simp
  ring

end TrapEmissionRateAndDepletionCharge
